import Mathlib

/-!
# A qubit under continuous QND measurement: dependence on the record and resonator dephasing rate

A qubit, in its rotating frame, couples only to the channel √(G/2)·σz (G: dephasing rate), monitored by homodyne detection with efficiency et. X is the record, scaled to have drift ⟨σz⟩, integrated up to time t and multiplied by 2·et·G. With p the initial population ρ₀₀, the conditional state has normalisation Nrm = p·exp(X) + (1−p)·exp(−X), polarisation zz = ρ₀₀ − ρ₁₁, and coherence ratio r01 = ρ₀₁(t)/ρ₀₁(0). The formulas for zz and r01 are taken as hypotheses.

For a spin read through a resonator mode a driven at its bare frequency, H/ħ = ch·σz·a†a + i·ep·(a†−a), with dispersive coupling ch and drive amplitude ep; kap is the mode's energy loss rate. Dn = kap²/4 + ch², nb = ep²/Dn is the mean photon number of either spin-dependent steady coherent state, and Gs is the resulting dephasing rate.
-/

open Real

namespace AQubitUnderContinuousQndMeasurement

/-- The derivative of the conditional polarisation zz = (p·exp(X) − (1−p)·exp(−X))/Nrm with respect to the integrated record X is 1 − zz². -/
theorem polarisation_deriv_wrt_integrated_record (p X Nrm zz : ℝ) (hp : 0 < p) (hne : Nrm ≠ 0) (hne1 : p * exp X + (1 - p) * exp (-X) ≠ 0)
    (eNrm : Nrm = p * exp X + (1 - p) * exp (-X))
    (ezz : zz = (p * exp X - (1 - p) * exp (-X)) / Nrm) :
    deriv (fun X ↦ (p * exp X - (1 - p) * exp (-X)) / (p * exp X + (1 - p) * exp (-X))) X = 1 - zz ^ 2 := by
  subst ezz eNrm
  have hder : HasDerivAt (fun X ↦ (p * exp X - (1 - p) * exp (-X)) / (p * exp X + (1 - p) * exp (-X))) _ X :=
    (((hasDerivAt_id' _).exp.const_mul p).fun_sub ((hasDerivAt_id' _).fun_neg.exp.const_mul (1 - p))).fun_div (((hasDerivAt_id' _).exp.const_mul p).fun_add ((hasDerivAt_id' _).fun_neg.exp.const_mul (1 - p))) hne1
  rw [hder.deriv]
  field_simp
  ring

/-- At fixed time t, the derivative of the coherence ratio r01 = exp(−(1−et)·G·t)/Nrm with respect to the integrated record X is −zz·r01. -/
theorem coherence_deriv_wrt_integrated_record (et p X G t Nrm r01 zz : ℝ) (het : 0 < et) (hp : 0 < p) (hG : 0 < G) (ht : 0 < t)
    (hne : Nrm ≠ 0) (hne1 : p * exp X + (1 - p) * exp (-X) ≠ 0)
    (eNrm : Nrm = p * exp X + (1 - p) * exp (-X))
    (er01 : r01 = exp ((-(1 - et)) * G * t) / Nrm)
    (ezz : zz = (p * exp X - (1 - p) * exp (-X)) / Nrm) :
    deriv (fun X ↦ exp ((-(1 - et)) * G * t) / (p * exp X + (1 - p) * exp (-X))) X = (-zz) * r01 := by
  subst ezz er01 eNrm
  have hder : HasDerivAt (fun X ↦ exp ((-(1 - et)) * G * t) / (p * exp X + (1 - p) * exp (-X))) _ X :=
    (hasDerivAt_const _ (exp ((-(1 - et)) * G * t))).fun_div (((hasDerivAt_id' _).exp.const_mul p).fun_add ((hasDerivAt_id' _).fun_neg.exp.const_mul (1 - p))) hne1
  rw [hder.deriv]
  field_simp
  ring

/-- The expression kap·ep²/Dn − kap·ep²·(kap²/4 − ch²)/Dn² for the decay rate of the spin coherence equals Gs = 8·kap·ch²·nb/(kap² + 4·ch²). -/
theorem resonator_dephasing_rate_closed_form (kap ch ep Dn nb Gs : ℝ) (hkap : 0 < kap) (hch : 0 < ch) (hep : 0 < ep)
    (eDn : Dn = kap ^ 2 / 4 + ch ^ 2) (enb : nb = ep ^ 2 / Dn)
    (eGs : Gs = 8 * kap * ch ^ 2 * nb / (kap ^ 2 + 4 * ch ^ 2)) :
    kap * ep ^ 2 / Dn - kap * ep ^ 2 * (kap ^ 2 / 4 - ch ^ 2) / Dn ^ 2 = Gs := by
  subst eGs enb eDn
  field_simp
  ring

end AQubitUnderContinuousQndMeasurement
